import Mathlib

/-!
# Oxidation of silicon beneath a nitride barrier

Silicon oxidises beneath an inert nitride layer of thickness d. The premises are flat layers, constant coefficients, steady oxidant diffusion with negligible storage, a first-order reaction at the silicon, and no initial oxide. The oxide thickness x at time t then obeys x² + (A + 2q)·x = B·t, the integral of the rate law dx/dt = B/(A + 2q + 2x).

A (a length) and B (an area per time) are the constants of the law x² + A·x = B·t for the same silicon without nitride. The length q = d·P_ox/P_nit is the oxide thickness with the same diffusion resistance as the nitride, where P_ox and P_nit are the oxidant permeabilities of oxide and nitride. The symbol xs denotes the explicit oxide thickness under the nitride at time t, √(B·t + (A/2 + q)²) − (A/2 + q).
-/

open Real

namespace OxidationOfSiliconBeneathANitride

/-- For positive x, q and A, the left side x² + (A + 2q)·x of the growth law with nitride equals the left side of the law without nitride at thickness x + q, minus its value q² + A·q at thickness q. -/
theorem barrier_law_lhs_eq_shifted_bare_law_lhs (x q A : ℝ) (hx : 0 < x) (hq : 0 < q) (hA : 0 < A) :
    (x + q) ^ 2 + A * (x + q) - q ^ 2 - A * q = x ^ 2 + (A + 2 * q) * x := by
  ring

/-- For positive t, q, A and B, the time derivative of the explicit oxide thickness xs = √(B·t + (A/2 + q)²) − (A/2 + q) equals B/(A + 2q + 2·xs). -/
theorem explicit_thickness_satisfies_rate_law (t q A B xs : ℝ) (ht : 0 < t) (hq : 0 < q) (hA : 0 < A) (hB : 0 < B)
    (hne : A + 2 * q + 2 * xs ≠ 0) (exs : xs = √(B * t + (A / 2 + q) ^ 2) - (A / 2 + q)) :
    deriv (fun t ↦ √(B * t + (A / 2 + q) ^ 2) - (A / 2 + q)) t = B / (A + 2 * q + 2 * xs) := by
  subst exs
  have hder : HasDerivAt (fun t ↦ √(B * t + (A / 2 + q) ^ 2) - (A / 2 + q)) _ t :=
    ((((hasDerivAt_id' _).const_mul B).add_const ((A / 2 + q) ^ 2)).sqrt (by positivity)).sub_const (A / 2 + q)
  rw [hder.deriv]
  ring

end OxidationOfSiliconBeneathANitride
